import Mathlib

/-!
# Stresses and elastic energy of a through-silicon via and its sleeve under thermal mismatch

A cylindrical through-silicon via (radius a) sits in a coaxial sleeve (outer radius b, outer wall traction-free), both linearly elastic with Young's modulus Ey and Poisson's ratio nu (assumed positive). The via has thermal mismatch strain em. Stresses are axisymmetric, axially uniform, positive in tension; r is the radial coordinate, f=a²/b², k=f/(1−f), Ef=(1−f)Ey. A1, B1 are coefficients of the radial displacement A1·r+B1/r. The via's radial and hoop stresses are −p (p: interface pressure), its axial stress −q; pb, qb are the bonded values of p, q. The sleeve has radial, hoop and axial stresses sr, st, sz, and radial and axial strains radM, axM. hoopV is the via's hoop strain, gap the radial interface opening. Elastic energy densities are psiV=Qv/(2Ey) (via) and psiM, psiMtext (sleeve, two forms). Wpq is both bodies' combined energy per length, Wbond its bonded value.
-/

open Real

namespace StressesAndElasticEnergyOfA

/-- For the radial displacement u = A1·r + B1/r, the transverse dilatation (1/r)·d(ru)/dr equals 2·A1 at every r > 0. -/
theorem transverse_dilatation_is_uniform (r A1 B1 : ℝ) (hr : 0 < r) :
    deriv (fun r ↦ r * (A1 * r + B1 / r)) r / r = 2 * A1 := by
  have hder : HasDerivAt (fun r ↦ r * (A1 * r + B1 / r)) _ r :=
    (hasDerivAt_id' _).fun_mul (((hasDerivAt_id' _).const_mul A1).fun_add ((hasDerivAt_const _ B1).fun_div (hasDerivAt_id' _) (by positivity)))
  rw [hder.deriv]
  field_simp
  ring

/-- The sleeve stresses sr = k·p·(1 − b²/r²) and st = k·p·(1 + b²/r²) satisfy the radial equilibrium equation r·d(sr)/dr = st − sr. -/
theorem sleeve_stresses_satisfy_radial_equilibrium (a r p f b k sr st : ℝ) (ha : 0 < a) (hr : 0 < r) (hf : 0 < f) (hne : 1 - f ≠ 0)
    (eb : b = a / √f) (ek : k = f / (1 - f)) (esr : sr = k * p * (1 - b ^ 2 / r ^ 2))
    (est : st = k * p * (1 + b ^ 2 / r ^ 2)) :
    r * deriv (fun r ↦ f / (1 - f) * p * (1 - (a / √f) ^ 2 / r ^ 2)) r = st - sr := by
  subst est esr ek eb
  have hder : HasDerivAt (fun r ↦ f / (1 - f) * p * (1 - (a / √f) ^ 2 / r ^ 2)) _ r :=
    (((hasDerivAt_const _ ((a / √f) ^ 2)).fun_div ((hasDerivAt_id' _).fun_pow 2) (by positivity)).const_sub 1).const_mul (f / (1 - f) * p)
  rw [hder.deriv]
  field_simp
  ring

/-- At the inner wall r = a, the sleeve's radial stress equals −p. -/
theorem sleeve_radial_stress_at_inner_wall (a p f : ℝ) (ha : 0 < a) (hf : 0 < f) (hne : 1 - f ≠ 0) :
    f / (1 - f) * p * (1 - (a / √f) ^ 2 / a ^ 2) = -p := by
  field_simp
  rw [Real.sq_sqrt (by positivity)]
  ring

/-- At the inner wall r = a, the sleeve's hoop stress equals (1 + 2k)·p. -/
theorem sleeve_hoop_stress_at_inner_wall (a p f k : ℝ) (ha : 0 < a) (hf : 0 < f) (hne : 1 - f ≠ 0) (ek : k = f / (1 - f)) :
    f / (1 - f) * p * (1 + (a / √f) ^ 2 / a ^ 2) = (1 + 2 * k) * p := by
  subst ek
  field_simp
  rw [Real.sq_sqrt (by positivity)]
  ring

/-- With the strains given by Hooke's law for the sleeve stresses, the derivative with respect to r of r times the hoop strain equals the radial strain radM. -/
theorem sleeve_radial_and_hoop_strains_are_compatible (a r Ey p q f nu b k sr st sz radM : ℝ) (ha : 0 < a) (hr : 0 < r) (hEy : 0 < Ey)
    (hf : 0 < f) (hnu : 0 < nu) (hne : 1 - f ≠ 0) (eb : b = a / √f) (ek : k = f / (1 - f))
    (esr : sr = k * p * (1 - b ^ 2 / r ^ 2)) (est : st = k * p * (1 + b ^ 2 / r ^ 2))
    (esz : sz = k * q) (eradM : radM = (sr - nu * (st + sz)) / Ey) :
    deriv (fun r ↦ r * ((f / (1 - f) * p * (1 + (a / √f) ^ 2 / r ^ 2) - nu * (f / (1 - f) * p * (1 - (a / √f) ^ 2 / r ^ 2) + f / (1 - f) * q)) / Ey)) r = radM := by
  subst eradM esz est esr ek eb
  have hder : HasDerivAt (fun r ↦ r * ((f / (1 - f) * p * (1 + (a / √f) ^ 2 / r ^ 2) - nu * (f / (1 - f) * p * (1 - (a / √f) ^ 2 / r ^ 2) + f / (1 - f) * q)) / Ey)) _ r :=
    (hasDerivAt_id' _).fun_mul ((((((hasDerivAt_const _ ((a / √f) ^ 2)).fun_div ((hasDerivAt_id' _).fun_pow 2) (by positivity)).const_add 1).const_mul (f / (1 - f) * p)).fun_sub ((((((hasDerivAt_const _ ((a / √f) ^ 2)).fun_div ((hasDerivAt_id' _).fun_pow 2) (by positivity)).const_sub 1).const_mul (f / (1 - f) * p)).add_const (f / (1 - f) * q)).const_mul nu)).div_const Ey)
  rw [hder.deriv]
  field_simp
  ring

/-- At r = a, the sleeve's hoop strain from Hooke's law equals ((1 + 2k + nu)·p − nu·k·q)/Ey. -/
theorem sleeve_hoop_strain_at_inner_wall (a Ey p q f nu k : ℝ) (ha : 0 < a) (hEy : 0 < Ey) (hf : 0 < f) (hnu : 0 < nu)
    (hne : 1 - f ≠ 0) (ek : k = f / (1 - f)) :
    (f / (1 - f) * p * (1 + (a / √f) ^ 2 / a ^ 2) - nu * (f / (1 - f) * p * (1 - (a / √f) ^ 2 / a ^ 2) + f / (1 - f) * q)) / Ey = ((1 + 2 * k + nu) * p - nu * k * q) / Ey := by
  subst ek
  field_simp
  rw [Real.sq_sqrt (by positivity)]
  ring

/-- With the axial stress sz = k·q, the sleeve's axial strain from Hooke's law equals k·(q − 2·nu·p)/Ey at every radius. -/
theorem sleeve_axial_strain_is_uniform (a r Ey p q f nu b k sr st sz axM : ℝ) (ha : 0 < a) (hr : 0 < r) (hEy : 0 < Ey)
    (hf : 0 < f) (hnu : 0 < nu) (hne : 1 - f ≠ 0) (eb : b = a / √f) (ek : k = f / (1 - f))
    (esr : sr = k * p * (1 - b ^ 2 / r ^ 2)) (est : st = k * p * (1 + b ^ 2 / r ^ 2))
    (esz : sz = k * q) (eaxM : axM = (sz - nu * (sr + st)) / Ey) :
    axM = k * (q - 2 * nu * p) / Ey := by
  subst eaxM esz est esr ek eb
  ring

/-- The radius a times the difference between the sleeve's hoop strain at r = a and the via's hoop strain equals the gap a·((2p − nu·q)/Ef − em). -/
theorem interface_gap_from_hoop_strain_difference (a Ey p q em f nu Ef gap hoopV : ℝ) (ha : 0 < a) (hEy : 0 < Ey) (hf : 0 < f)
    (hnu : 0 < nu) (hne : Ef ≠ 0) (hne1 : 1 - f ≠ 0) (eEf : Ef = Ey * (1 - f))
    (egap : gap = a * ((2 * p - nu * q) / Ef - em))
    (ehoopV : hoopV = ((-p) - nu * ((-p) - q)) / Ey + em) :
    a * ((f / (1 - f) * p * (1 + (a / √f) ^ 2 / a ^ 2) - nu * (f / (1 - f) * p * (1 - (a / √f) ^ 2 / a ^ 2) + f / (1 - f) * q)) / Ey - hoopV) = gap := by
  subst ehoopV egap eEf
  field_simp
  rw [Real.sq_sqrt (by positivity)]
  ring

/-- For the via's stresses −p, −p, −q, the elastic energy density equals Qv/(2Ey), where Qv = 2(1 − nu)·p² + q² − 4·nu·p·q. -/
theorem via_energy_density (Ey p q nu Qv psiV : ℝ) (hEy : 0 < Ey) (hnu : 0 < nu)
    (eQv : Qv = 2 * (1 - nu) * p ^ 2 + q ^ 2 - 4 * nu * p * q)
    (epsiV : psiV = (2 * p ^ 2 + q ^ 2 - 2 * nu * (p ^ 2 + 2 * p * q)) / (2 * Ey)) :
    psiV = Qv / (2 * Ey) := by
  subst epsiV eQv
  ring

/-- For the sleeve's stresses sr, st, sz, the elastic energy density at radius r equals k²·(Qv + 2(1 + nu)·p²·b⁴/r⁴)/(2Ey). -/
theorem sleeve_energy_density (a r Ey p q f nu b k sr st sz psiM Qv psiMtext : ℝ) (ha : 0 < a) (hr : 0 < r)
    (hEy : 0 < Ey) (hf : 0 < f) (hnu : 0 < nu) (hne : 1 - f ≠ 0) (eb : b = a / √f)
    (ek : k = f / (1 - f)) (esr : sr = k * p * (1 - b ^ 2 / r ^ 2))
    (est : st = k * p * (1 + b ^ 2 / r ^ 2)) (esz : sz = k * q)
    (epsiM : psiM = (sr ^ 2 + st ^ 2 + sz ^ 2 - 2 * nu * (sr * st + st * sz + sz * sr)) / (2 * Ey))
    (eQv : Qv = 2 * (1 - nu) * p ^ 2 + q ^ 2 - 4 * nu * p * q)
    (epsiMtext : psiMtext = k ^ 2 * (Qv + 2 * (1 + nu) * p ^ 2 * b ^ 4 / r ^ 4) / (2 * Ey)) :
    psiM = psiMtext := by
  subst epsiMtext eQv epsiM esz est esr ek eb
  ring

/-- The energy per unit length π·a²·(4p² + q² − 4·nu·p·q)/(2Ef) can be written as π·a²·((2p − nu·q)² + (1 − nu²)·q²)/(2Ef). -/
theorem energy_per_length_completed_square (a Ey p q f nu Ef Wpq : ℝ) (ha : 0 < a) (hEy : 0 < Ey) (hf : 0 < f) (hnu : 0 < nu)
    (hne : 2 * Ef ≠ 0) (eEf : Ef = Ey * (1 - f))
    (eWpq : Wpq = π * a ^ 2 * (4 * p ^ 2 + q ^ 2 - 4 * nu * p * q) / (2 * Ef)) :
    Wpq = π * a ^ 2 * ((2 * p - nu * q) ^ 2 + (1 - nu ^ 2) * q ^ 2) / (2 * Ef) := by
  subst eWpq eEf
  ring

/-- At the bonded values pb = Ef·em/(2(1 − nu)) and qb = Ef·em/(1 − nu), the energy per unit length equals π·a²·Ef·em²/(1 − nu). -/
theorem bonded_energy_per_length (a Ey em f nu Ef pb qb Wbond : ℝ) (ha : 0 < a) (hEy : 0 < Ey) (hf : 0 < f) (hnu : 0 < nu)
    (hne : 2 * (1 - nu) ≠ 0) (hne1 : 1 - nu ≠ 0) (hne2 : 2 * (Ey * (1 - f)) ≠ 0)
    (eEf : Ef = Ey * (1 - f)) (epb : pb = Ef * em / (2 * (1 - nu)))
    (eqb : qb = Ef * em / (1 - nu))
    (eWbond : Wbond = π * a ^ 2 * (4 * pb ^ 2 + qb ^ 2 - 4 * nu * pb * qb) / (2 * (Ey * (1 - f)))) :
    Wbond = π * a ^ 2 * Ef * em ^ 2 / (1 - nu) := by
  subst eWbond eqb epb eEf
  field_simp
  ring

end StressesAndElasticEnergyOfA
